import Mathlib

/-!
# Equivalent capacitance of a stacked spiral coil: gap voltages and weights

A coil has n equal series-connected spirals stacked above ground; its potential falls linearly with conductor length from Va to zero. Layers are numbered k from the top; y is the fraction of a layer travelled. Point y of layer k faces point 1−y of layer k+1. Stored energy gives the equivalent capacitance (4Ca+Cb)/(3n²), where Ca is the sum of the interlayer capacitances and Cb the lowest layer's capacitance to ground, all uniformly distributed.

In the ring model, each layer consists of concentric rings, facing at equal angles. There ua and ub are the fractions of a layer's length from the via joining two layers to a ring's nearer and farther ends, and y is the fraction of a revolution along the current. The capacitance becomes ((4−z)Ca+Cb)/(3n²), where z sums the cubes of the rings' length fractions.
-/

open Real

namespace EquivalentCapacitanceOfAStackedSpiral

/-- Point y of layer k lies at the fraction (k − 1 + y)/n of the whole winding, so the linear voltage drop gives it the potential Va(n − k + 1 − y)/n. -/
theorem potential_along_layer (y Va n k : ℝ) (hy : 0 < y) (hVa : 0 < Va) (hn : 0 < n) (hk : 0 < k) :
    Va * (1 - (k - 1 + y) / n) = Va * (n - k + 1 - y) / n := by
  field_simp
  ring

/-- The facing point 1 − y of layer k + 1 lies at the fraction (k + 1 − y)/n of the whole winding, so its potential is Va(n − k − 1 + y)/n. -/
theorem potential_at_facing_point (y Va n k : ℝ) (hy : 0 < y) (hVa : 0 < Va) (hn : 0 < n) (hk : 0 < k) :
    Va * (1 - (k + 1 - y) / n) = Va * (n - k - 1 + y) / n := by
  field_simp
  ring

/-- The voltage between point y of layer k and the facing point of layer k + 1 is 2Va(1 − y)/n, independent of k. -/
theorem gap_voltage_independent_of_layer (y Va n k : ℝ) (hy : 0 < y) (hVa : 0 < Va) (hn : 0 < n) (hk : 0 < k) :
    Va * (1 - (k - 1 + y) / n) - Va * (1 - (k + 1 - y) / n) = 2 * Va * (1 - y) / n := by
  ring

/-- For equal interlayer capacitances, their contribution to the equivalent capacitance is proportional to (n − 1)/n². This factor for n layers minus the same factor for n + 1 layers equals (n² − n − 1)/(n²(n + 1)²). -/
theorem interlayer_weight_difference_on_adding_layer (n : ℝ) (hn : 0 < n) :
    (n - 1) / n ^ 2 - n / (n + 1) ^ 2 = (n ^ 2 - n - 1) / (n ^ 2 * (n + 1) ^ 2) := by
  field_simp
  ring

/-- For facing points on two rings, the conductor remaining before the via in the upper layer and that travelled since the via in the lower layer add up to ua + ub, in units of one layer's length. The sum does not depend on the fraction y of a revolution. -/
theorem length_between_facing_ring_points_independent_of_angle (y ua ub : ℝ) (hy : 0 < y) (hua : 0 < ua) (hub : 0 < ub) :
    ua + (ub - ua) * (1 - y) + (ua + (ub - ua) * y) = ua + ub := by
  ring

/-- A ring's length fraction ub − ua times the square of its gap voltage ua + ub, in units of Va/n, equals 4/3 of ub³ − ua³ minus 1/3 of the cube of that length fraction. -/
theorem ring_energy_weight_as_difference_of_cubes (ua ub : ℝ) (hua : 0 < ua) (hub : 0 < ub) :
    (ub - ua) * (ua + ub) ^ 2 = 4 / 3 * (ub ^ 3 - ua ^ 3) - 1 / 3 * (ub - ua) ^ 3 := by
  ring

/-- With the common factor 1/(3n²) cancelled, the spiral model's equivalent capacitance minus the ring model's, divided by the spiral model's, equals z·Ca/(4Ca + Cb). -/
theorem relative_capacitance_difference_of_ring_model (z Ca Cb : ℝ) (hz : 0 < z) (hCa : 0 < Ca) (hCb : 0 < Cb) :
    (4 * Ca + Cb - ((4 - z) * Ca + Cb)) / (4 * Ca + Cb) = z * Ca / (4 * Ca + Cb) := by
  ring

end EquivalentCapacitanceOfAStackedSpiral
